import Mathlib

/-!
# Saturation front of trimethylaluminium on fluorinated Al₂O₃

Dilute trimethylaluminium flows through a flat channel of height H at constant velocity u. One wall is fluorinated Al₂O₃ with Nₛ reactive sites per area; the other is inert. Assumed are monomers in plug flow, no axial diffusion or gas storage, unreactive products, and irreversible Langmuir uptake of one molecule per site, with reaction probability s on open sites.

In the theorems, th is the fraction θ of reacted sites and y = n/n₀ is the gas number density relative to its inlet value. T = t·s·c_w·n₀/Nₛ is the scaled time and Z = x·s·c_w/(uH) the scaled distance from the inlet, where n·c_w is the molecular flux onto the wall. The model reads ∂θ/∂T = y(1 − θ), ∂y/∂Z = −∂θ/∂T. The theorems check the profiles θ = (exp T − 1)/D and y = (exp T)/D, with nonzero D = exp T + exp Z − 1.
-/

open Real

namespace SaturationFrontOfTrimethylaluminiumOnFluorinated

/-- For T > 0 and Z > 0, the profiles satisfy the Langmuir uptake law ∂θ/∂T = y(1 − θ): the reacted fraction grows at a rate equal to the relative gas density times the fraction of open sites. -/
theorem profiles_satisfy_langmuir_uptake (T Z th y : ℝ) (hT : 0 < T) (hZ : 0 < Z) (hne : exp T + exp Z - 1 ≠ 0)
    (eth : th = (exp T - 1) / (exp T + exp Z - 1)) (ey : y = exp T / (exp T + exp Z - 1)) :
    deriv (fun T ↦ (exp T - 1) / (exp T + exp Z - 1)) T = y * (1 - th) := by
  subst ey eth
  have hder : HasDerivAt (fun T ↦ (exp T - 1) / (exp T + exp Z - 1)) _ T :=
    ((hasDerivAt_id' _).exp.sub_const 1).fun_div (((hasDerivAt_id' _).exp.add_const (exp Z)).sub_const 1) hne
  rw [hder.deriv]
  field_simp

/-- For T > 0 and Z > 0, the profiles satisfy the gas balance ∂y/∂Z = −∂θ/∂T: the decrease of the relative gas density along the channel equals the scaled uptake rate of the wall. -/
theorem profiles_satisfy_gas_balance (T Z : ℝ) (hT : 0 < T) (hZ : 0 < Z) (hne : exp T + exp Z - 1 ≠ 0) :
    deriv (fun Z ↦ exp T / (exp T + exp Z - 1)) Z = -deriv (fun T ↦ (exp T - 1) / (exp T + exp Z - 1)) T := by
  have hder1 : HasDerivAt (fun Z ↦ exp T / (exp T + exp Z - 1)) _ Z :=
    (hasDerivAt_const _ (exp T)).fun_div (((hasDerivAt_id' _).exp.const_add (exp T)).sub_const 1) hne
  have hder2 : HasDerivAt (fun T ↦ (exp T - 1) / (exp T + exp Z - 1)) _ T :=
    ((hasDerivAt_id' _).exp.sub_const 1).fun_div (((hasDerivAt_id' _).exp.add_const (exp Z)).sub_const 1) hne
  rw [hder1.deriv, hder2.deriv]
  ring

/-- For T > 0 and Z > 0, the derivative of the potential Φ = ln(exp T + exp Z − 1) with respect to Z equals the fraction of open sites, 1 − θ. -/
theorem potential_position_derivative_eq_open_fraction (T Z th : ℝ) (hT : 0 < T) (hZ : 0 < Z) (hne : exp T + exp Z - 1 ≠ 0)
    (eth : th = (exp T - 1) / (exp T + exp Z - 1)) :
    deriv (fun Z ↦ log (exp T + exp Z - 1)) Z = 1 - th := by
  subst eth
  have hder : HasDerivAt (fun Z ↦ log (exp T + exp Z - 1)) _ Z :=
    (((hasDerivAt_id' _).exp.const_add (exp T)).sub_const 1).log hne
  rw [hder.deriv]
  field_simp
  ring

/-- At the inlet Z = 0, the gas density profile gives y = 1 for every T > 0. -/
theorem relative_density_eq_one_at_inlet (T : ℝ) (hT : 0 < T) (hne : exp T + exp 0 - 1 ≠ 0) :
    exp T / (exp T + exp 0 - 1) = 1 := by
  norm_num

/-- At T = 0, the profile of the reacted fraction gives θ = 0 for every Z > 0. -/
theorem reacted_fraction_initially_zero (Z : ℝ) (hZ : 0 < Z) (hne : exp 0 + exp Z - 1 ≠ 0) :
    (exp 0 - 1) / (exp 0 + exp Z - 1) = 0 := by
  norm_num

end SaturationFrontOfTrimethylaluminiumOnFluorinated
